import Mathlib

/-!
# Classical lattice waves of one frequency in a film with dephasing probes

Classical lattice waves of a single frequency cross a film between contacts at x = 0 and x = y. Each contact absorbs every arriving wave and emits a beam at its own temperature, th at x = 0 and tc at x = y. Weak friction and thermal noise from probes spread continuously through the film damp and feed the waves. The probes take no net energy at this frequency.

A beam's temperature is its energy per mode divided by Boltzmann's constant: tplus for the beam moving towards larger x, tminus for the one moving back. The local probe temperature is then (tplus + tminus)/2. The length w is the group velocity divided by the rate at which friction drains wave energy. The beams differ by dd = tplus − tminus = (th − tc)/(1 + y/(2w)), and tplus = th − dd·x/(2w).
-/

open Real

namespace ClassicalLatticeWavesOfOneFrequency

/-- At x = y, the formula for the backward beam's temperature gives tc, the temperature of the contact there. -/
theorem backward_beam_at_far_contact_eq_tc (y w th tc : ℝ) (hy : 0 < y) (hw : 0 < w) (hth : 0 < th) (htc : 0 < tc) :
    th - (th - tc) / (1 + y / (2 * w)) * y / (2 * w) - (th - tc) / (1 + y / (2 * w)) = tc := by
  field_simp
  ring

/-- For the given linear profile, w times the x-derivative of the forward beam's temperature equals minus the excess of that temperature over the mean of the two beams. -/
theorem forward_beam_satisfies_transport_equation (x y w th tc dd tplus tminus : ℝ) (hx : 0 < x) (hy : 0 < y) (hw : 0 < w) (hth : 0 < th)
    (htc : 0 < tc) (edd : dd = (th - tc) / (1 + y / (2 * w)))
    (etplus : tplus = th - dd * x / (2 * w)) (etminus : tminus = tplus - dd) :
    w * deriv (fun x ↦ th - (th - tc) / (1 + y / (2 * w)) * x / (2 * w)) x = -(tplus - (tplus + tminus) / 2) := by
  subst etminus etplus edd
  have hder : HasDerivAt (fun x ↦ th - (th - tc) / (1 + y / (2 * w)) * x / (2 * w)) _ x :=
    (((hasDerivAt_id' _).const_mul ((th - tc) / (1 + y / (2 * w)))).div_const (2 * w)).const_sub th
  rw [hder.deriv]
  field_simp
  ring

/-- For the given linear profile, w times the x-derivative of the backward beam's temperature equals that temperature minus the mean of the two beams. -/
theorem backward_beam_satisfies_transport_equation (x y w th tc dd tplus tminus : ℝ) (hx : 0 < x) (hy : 0 < y) (hw : 0 < w) (hth : 0 < th)
    (htc : 0 < tc) (edd : dd = (th - tc) / (1 + y / (2 * w)))
    (etplus : tplus = th - dd * x / (2 * w)) (etminus : tminus = tplus - dd) :
    w * deriv (fun x ↦ th - (th - tc) / (1 + y / (2 * w)) * x / (2 * w) - (th - tc) / (1 + y / (2 * w))) x = tminus - (tplus + tminus) / 2 := by
  subst etminus etplus edd
  have hder : HasDerivAt (fun x ↦ th - (th - tc) / (1 + y / (2 * w)) * x / (2 * w) - (th - tc) / (1 + y / (2 * w))) _ x :=
    ((((hasDerivAt_id' _).const_mul ((th - tc) / (1 + y / (2 * w)))).div_const (2 * w)).const_sub th).sub_const ((th - tc) / (1 + y / (2 * w)))
  rw [hder.deriv]
  field_simp
  ring

end ClassicalLatticeWavesOfOneFrequency
